import Mathlib

/-!
# Fermi and Bose occupation factors in the Holstein self-energy

Electrons of band energy ε, counted from the chemical potential, couple locally to a dispersionless phonon of energy Ω at inverse temperature β = 1/(k_B T). In the theorems p = βε and q = βΩ, both assumed positive. Thus 1/(exp p + 1) is the Fermi function f(ε), and 1/(exp q − 1) is the phonon occupation n_B, whose denominator is assumed nonzero.

At second order in the coupling, the self-energy in imaginary time τ contains the product (1 − f(ε)) exp(−ετ) [(n_B + 1) exp(−Ωτ) + n_B exp(Ωτ)]. Each exponential exp(−xτ), with x = ε ± Ω, is written as 1 + exp(−βx) times the kernel K(τ, x) = exp(−τx)/(1 + exp(−βx)). The theorems are the algebraic identities that simplify the resulting coefficients of K. In them exp(−p − q) is exp(−β(ε + Ω)), and exp(−p + q) is exp(−β(ε − Ω)).
-/

open Real

namespace FermiAndBoseOccupationFactorsIn

/-- For βε > 0 and βΩ > 0, the coefficient (1 − f(ε)) (n_B + 1) [1 + exp(−β(ε + Ω))] of the term at energy ε + Ω equals n_B + 1 − f(ε). -/
theorem occupation_factor_at_band_energy_plus_phonon_energy (p q : ℝ) (hp : 0 < p) (hq : 0 < q) (hne : exp q - 1 ≠ 0) :
    (1 - 1 / (exp p + 1)) * (1 / (exp q - 1) + 1) * (1 + exp ((-p) - q)) = 1 / (exp q - 1) + 1 - 1 / (exp p + 1) := by
  simp only [Real.exp_add, Real.exp_sub, Real.exp_neg]
  field_simp
  ring

/-- For βε > 0 and βΩ > 0, the coefficient (1 − f(ε)) n_B [1 + exp(−β(ε − Ω))] of the term at energy ε − Ω equals n_B + f(ε). -/
theorem occupation_factor_at_band_energy_minus_phonon_energy (p q : ℝ) (hp : 0 < p) (hq : 0 < q) (hne : exp q - 1 ≠ 0) :
    (1 - 1 / (exp p + 1)) * (1 / (exp q - 1)) * (1 + exp ((-p) + q)) = 1 / (exp q - 1) + 1 / (exp p + 1) := by
  simp only [Real.exp_add, Real.exp_sub, Real.exp_neg]
  field_simp
  ring

end FermiAndBoseOccupationFactorsIn
